import Mathlib

/-!
# Source-drain asymmetry of the back-pattern shift in a NAND string

A NAND string carries the fixed sensing current cur at bit-line voltage vbl. The selected cell is a square-law transistor in triode, with gain bb, intrinsic threshold vt and no body effect. The rest is ohmic: resistance rs on its source side, rd on its drain side. Programming other cells only adds resistance; dr is an added resistance. Ds is the cell's drain-source voltage, VGs the word-line voltage giving cur (gate threshold).

G00, G10, G01, G11 are gate thresholds with two equal cell groups, source side first, erased (0) or programmed (1). Each programmed group adds the voltage drop xx; dd is Ds with one group programmed; aa = cur/bb; vv is vt+cur·rs with both groups erased.

From xa = G10−G01, ya = Ysy = G11−G00 and za = G11−G10−G01+G00 one infers Da, which is Ds with both groups erased, and ba, the gain divided by the current, bb/cur.
-/

open Real

namespace SourceDrainAsymmetryOfTheBack

/-- At the gate threshold VGs = vt + cur·rs + cur/(bb·Ds) + Ds/2, the square-law triode expression for the cell current equals the sensing current. -/
theorem gate_threshold_gives_sensing_current (cur bb vbl rs rd vt Ds VGs : ℝ) (hcur : 0 < cur) (hbb : 0 < bb) (hvbl : 0 < vbl)
    (hrs : 0 < rs) (hrd : 0 < rd) (hvt : 0 < vt) (hne : bb * Ds ≠ 0)
    (eDs : Ds = vbl - cur * (rs + rd))
    (eVGs : VGs = vt + cur * rs + cur / (bb * Ds) + Ds / 2) :
    bb * ((VGs - cur * rs - vt) * Ds - Ds ^ 2 / 2) = cur := by
  subst eVGs eDs
  grind

/-- At the gate threshold, the gate overdrive VGs − cur·rs − vt minus the drain-source voltage, divided by the drain-source voltage, equals cur/(bb·Ds²) − 1/2. -/
theorem relative_triode_margin_at_gate_threshold (cur bb vbl rs rd vt Ds VGs : ℝ) (hcur : 0 < cur) (hbb : 0 < bb) (hvbl : 0 < vbl)
    (hrs : 0 < rs) (hrd : 0 < rd) (hvt : 0 < vt) (hne : bb * Ds ≠ 0) (hne1 : Ds ≠ 0)
    (hne2 : bb * Ds ^ 2 ≠ 0) (eDs : Ds = vbl - cur * (rs + rd))
    (eVGs : VGs = vt + cur * rs + cur / (bb * Ds) + Ds / 2) :
    (VGs - cur * rs - vt - Ds) / Ds = cur / (bb * Ds ^ 2) - 1 / 2 := by
  subst eVGs eDs
  field_simp
  ring

/-- At fixed current and bit-line voltage, the derivative of the gate threshold with respect to the source-side resistance is cur²/(bb·Ds²) + cur/2. -/
theorem threshold_sensitivity_to_source_side_resistance (cur bb vbl rs rd vt Ds : ℝ) (hcur : 0 < cur) (hbb : 0 < bb) (hvbl : 0 < vbl)
    (hrs : 0 < rs) (hrd : 0 < rd) (hvt : 0 < vt) (hne : bb * (vbl - cur * (rs + rd)) ≠ 0)
    (hne1 : bb * Ds ^ 2 ≠ 0) (eDs : Ds = vbl - cur * (rs + rd)) :
    deriv (fun rs ↦ vt + cur * rs + cur / (bb * (vbl - cur * (rs + rd))) + (vbl - cur * (rs + rd)) / 2) rs = cur ^ 2 / (bb * Ds ^ 2) + cur / 2 := by
  subst eDs
  have hder : HasDerivAt (fun rs ↦ vt + cur * rs + cur / (bb * (vbl - cur * (rs + rd))) + (vbl - cur * (rs + rd)) / 2) _ rs :=
    ((((hasDerivAt_id' _).const_mul cur).const_add vt).fun_add ((hasDerivAt_const _ cur).fun_div (((((hasDerivAt_id' _).add_const rd).const_mul cur).const_sub vbl).const_mul bb) hne)).fun_add (((((hasDerivAt_id' _).add_const rd).const_mul cur).const_sub vbl).div_const 2)
  rw [hder.deriv]
  field_simp
  ring

/-- At fixed current and bit-line voltage, the derivative of the gate threshold with respect to the drain-side resistance is cur²/(bb·Ds²) − cur/2. -/
theorem threshold_sensitivity_to_drain_side_resistance (cur bb vbl rs rd vt Ds : ℝ) (hcur : 0 < cur) (hbb : 0 < bb) (hvbl : 0 < vbl)
    (hrs : 0 < rs) (hrd : 0 < rd) (hvt : 0 < vt) (hne : bb * (vbl - cur * (rs + rd)) ≠ 0)
    (hne1 : bb * Ds ^ 2 ≠ 0) (eDs : Ds = vbl - cur * (rs + rd)) :
    deriv (fun rd ↦ vt + cur * rs + cur / (bb * (vbl - cur * (rs + rd))) + (vbl - cur * (rs + rd)) / 2) rd = cur ^ 2 / (bb * Ds ^ 2) - cur / 2 := by
  subst eDs
  have hder : HasDerivAt (fun rd ↦ vt + cur * rs + cur / (bb * (vbl - cur * (rs + rd))) + (vbl - cur * (rs + rd)) / 2) _ rd :=
    (((hasDerivAt_const _ cur).fun_div (((((hasDerivAt_id' _).const_add rs).const_mul cur).const_sub vbl).const_mul bb) hne).const_add (vt + cur * rs)).fun_add (((((hasDerivAt_id' _).const_add rs).const_mul cur).const_sub vbl).div_const 2)
  rw [hder.deriv]
  field_simp
  ring

/-- The derivative of the gate threshold with respect to the source-side resistance exceeds that with respect to the drain-side resistance by exactly the sensing current. -/
theorem sensitivities_differ_by_sensing_current (cur bb vbl rs rd vt : ℝ) (hcur : 0 < cur) (hbb : 0 < bb) (hvbl : 0 < vbl) (hrs : 0 < rs)
    (hrd : 0 < rd) (hvt : 0 < vt) (hne : bb * (vbl - cur * (rs + rd)) ≠ 0) :
    deriv (fun rs ↦ vt + cur * rs + cur / (bb * (vbl - cur * (rs + rd))) + (vbl - cur * (rs + rd)) / 2) rs - deriv (fun rd ↦ vt + cur * rs + cur / (bb * (vbl - cur * (rs + rd))) + (vbl - cur * (rs + rd)) / 2) rd = cur := by
  have hder1 : HasDerivAt (fun rs ↦ vt + cur * rs + cur / (bb * (vbl - cur * (rs + rd))) + (vbl - cur * (rs + rd)) / 2) _ rs :=
    ((((hasDerivAt_id' _).const_mul cur).const_add vt).fun_add ((hasDerivAt_const _ cur).fun_div (((((hasDerivAt_id' _).add_const rd).const_mul cur).const_sub vbl).const_mul bb) hne)).fun_add (((((hasDerivAt_id' _).add_const rd).const_mul cur).const_sub vbl).div_const 2)
  have hder2 : HasDerivAt (fun rd ↦ vt + cur * rs + cur / (bb * (vbl - cur * (rs + rd))) + (vbl - cur * (rs + rd)) / 2) _ rd :=
    (((hasDerivAt_const _ cur).fun_div (((((hasDerivAt_id' _).const_add rs).const_mul cur).const_sub vbl).const_mul bb) hne).const_add (vt + cur * rs)).fun_add (((((hasDerivAt_id' _).const_add rs).const_mul cur).const_sub vbl).div_const 2)
  rw [hder1.deriv, hder2.deriv]
  ring

/-- A finite resistance dr added on the source side gives a gate threshold higher by cur·dr than the same resistance added on the drain side. -/
theorem threshold_asymmetry_for_finite_resistance_step (cur bb vbl rs rd vt dr : ℝ) (hcur : 0 < cur) (hbb : 0 < bb) (hvbl : 0 < vbl)
    (hrs : 0 < rs) (hrd : 0 < rd) (hvt : 0 < vt) (hdr : 0 < dr)
    (hne : bb * (vbl - cur * (rs + dr + rd)) ≠ 0)
    (hne1 : bb * (vbl - cur * (rs + (rd + dr))) ≠ 0) :
    vt + cur * (rs + dr) + cur / (bb * (vbl - cur * (rs + dr + rd))) + (vbl - cur * (rs + dr + rd)) / 2 - (vt + cur * rs + cur / (bb * (vbl - cur * (rs + (rd + dr)))) + (vbl - cur * (rs + (rd + dr))) / 2) = cur * dr := by
  ring

/-- The gate threshold with only the source-side group programmed exceeds that with only the drain-side group programmed by xx, the voltage drop added by one group. -/
theorem one_sided_thresholds_differ_by_group_voltage_drop (dd xx aa vv G01 G10 : ℝ) (hdd : 0 < dd) (hxx : 0 < xx) (haa : 0 < aa) (hvv : 0 < vv)
    (hne : dd + xx - (0 + 1) * xx ≠ 0) (hne1 : dd + xx - (1 + 0) * xx ≠ 0)
    (eG01 : G01 = vv + 0 * xx + aa / (dd + xx - (0 + 1) * xx) + (dd + xx - (0 + 1) * xx) / 2)
    (eG10 : G10 = vv + 1 * xx + aa / (dd + xx - (1 + 0) * xx) + (dd + xx - (1 + 0) * xx) / 2) :
    G10 - G01 = xx := by
  subst eG10 eG01
  ring

/-- Programming both groups shifts the gate threshold from its value with both erased by 2·aa·xx/(dd² − xx²). -/
theorem threshold_shift_with_both_groups_programmed (dd xx aa vv G00 G11 Ysy : ℝ) (hdd : 0 < dd) (hxx : 0 < xx) (haa : 0 < aa) (hvv : 0 < vv)
    (hne : dd + xx - (0 + 0) * xx ≠ 0) (hne1 : dd + xx - (1 + 1) * xx ≠ 0)
    (hne2 : dd ^ 2 - xx ^ 2 ≠ 0)
    (eG00 : G00 = vv + 0 * xx + aa / (dd + xx - (0 + 0) * xx) + (dd + xx - (0 + 0) * xx) / 2)
    (eG11 : G11 = vv + 1 * xx + aa / (dd + xx - (1 + 1) * xx) + (dd + xx - (1 + 1) * xx) / 2)
    (eYsy : Ysy = G11 - G00) :
    Ysy = 2 * aa * xx / (dd ^ 2 - xx ^ 2) := by
  subst eYsy eG11 eG00
  grind

/-- The inferred drain-source voltage Da = xa·(ya + za)/za has logarithmic derivative 1/xa with respect to the asymmetry xa, at fixed ya and za. -/
theorem inferred_drain_source_voltage_log_derivative_in_asymmetry (xa ya za Da : ℝ) (hxa : 0 < xa) (hya : 0 < ya) (hza : 0 < za)
    (eDa : Da = xa * (ya + za) / za) :
    deriv (fun xa ↦ xa * (ya + za) / za) xa / Da = 1 / xa := by
  subst eDa
  have hder : HasDerivAt (fun xa ↦ xa * (ya + za) / za) _ xa :=
    ((hasDerivAt_id' _).mul_const (ya + za)).div_const za
  rw [hder.deriv]
  field_simp

/-- The inferred drain-source voltage Da has logarithmic derivative 1/(ya + za) with respect to ya, the shift with both groups programmed, at fixed xa and za. -/
theorem inferred_drain_source_voltage_log_derivative_in_two_group_shift (xa ya za Da : ℝ) (hxa : 0 < xa) (hya : 0 < ya) (hza : 0 < za)
    (eDa : Da = xa * (ya + za) / za) :
    deriv (fun ya ↦ xa * (ya + za) / za) ya / Da = 1 / (ya + za) := by
  subst eDa
  have hder : HasDerivAt (fun ya ↦ xa * (ya + za) / za) _ ya :=
    (((hasDerivAt_id' _).add_const za).const_mul xa).div_const za
  rw [hder.deriv]
  field_simp

/-- At fixed xa and ya, the inferred drain-source voltage Da has logarithmic derivative −ya/((ya + za)·za) with respect to za, the excess of the two-group shift over the sum of the one-sided shifts. -/
theorem inferred_drain_source_voltage_log_derivative_in_excess_shift (xa ya za Da : ℝ) (hxa : 0 < xa) (hya : 0 < ya) (hza : 0 < za)
    (eDa : Da = xa * (ya + za) / za) :
    deriv (fun za ↦ xa * (ya + za) / za) za / Da = (-ya) / ((ya + za) * za) := by
  subst eDa
  have hder : HasDerivAt (fun za ↦ xa * (ya + za) / za) _ za :=
    (((hasDerivAt_id' _).const_add ya).const_mul xa).fun_div (hasDerivAt_id' _) (by positivity)
  rw [hder.deriv]
  field_simp
  ring

/-- The inferred ratio of gain to sensing current, ba = 2·za²/(xa·ya·(ya² − za²)), has logarithmic derivative −1/xa with respect to the asymmetry xa, at fixed ya and za. -/
theorem inferred_gain_per_current_log_derivative_in_asymmetry (xa ya za ba : ℝ) (hxa : 0 < xa) (hya : 0 < ya) (hza : 0 < za)
    (hne : xa * ya * (ya ^ 2 - za ^ 2) ≠ 0) (hne1 : ba ≠ 0)
    (eba : ba = 2 * za ^ 2 / (xa * ya * (ya ^ 2 - za ^ 2))) :
    deriv (fun xa ↦ 2 * za ^ 2 / (xa * ya * (ya ^ 2 - za ^ 2))) xa / ba = (-1) / xa := by
  subst eba
  have hder : HasDerivAt (fun xa ↦ 2 * za ^ 2 / (xa * ya * (ya ^ 2 - za ^ 2))) _ xa :=
    (hasDerivAt_const _ (2 * za ^ 2)).fun_div (((hasDerivAt_id' _).mul_const ya).mul_const (ya ^ 2 - za ^ 2)) hne
  rw [hder.deriv]
  grind

end SourceDrainAsymmetryOfTheBack
